import Mathlib

/-!
# Uniform superflow in a clean superconductor: Doppler energy and flow velocity

A clean superconductor with a parabolic band and weak-coupling singlet pairing, treated in mean-field theory, flows uniformly at zero temperature. Its quasiparticles are in equilibrium with the lattice at rest.

In the first theorem, ms is the electron band mass m, y is the superfluid speed v_s, and pp is the Fermi momentum p_F. Thus pp·y is the largest Doppler shift x on the Fermi surface, and pp²/(2·ms) is the Fermi energy E_F.

In the second, w = √(1 − Δ²/x²), where Δ is the pair amplitude; w runs from 0, where the excitation gap closes, to 1, where Δ vanishes. For a spherical Fermi surface, the gap equation in this range gives v_s/v_L = exp(w)/(1 + w), which is taken as given. Here v_L = Δ₀/p_F is the Landau velocity and Δ₀ is the pair amplitude at rest.
-/

open Real

namespace UniformSuperflowInACleanSuperconductor

/-- The kinetic energy m·v_s²/2 of an electron moving at the superfluid speed equals x²/(4E_F), where x = p_F·v_s and E_F = p_F²/(2m). -/
theorem flow_kinetic_energy_eq_doppler_shift_sq_div_four_fermi_energy (ms y pp : ℝ) (hms : 0 < ms) (hy : 0 < y) (hpp : 0 < pp) :
    ms * y ^ 2 / 2 = (pp * y) ^ 2 / (4 * pp ^ 2 / (2 * ms)) := by
  field_simp
  ring

/-- For w > 0, the derivative with respect to w of the reduced flow velocity v_s/v_L = exp(w)/(1 + w) equals that velocity times w/(1 + w). -/
theorem deriv_reduced_flow_velocity_spherical_fermi_surface (w : ℝ) (hw : 0 < w) :
    deriv (fun w ↦ exp w / (1 + w)) w = exp w / (1 + w) * w / (1 + w) := by
  have hder : HasDerivAt (fun w ↦ exp w / (1 + w)) _ w :=
    (hasDerivAt_id' _).exp.fun_div ((hasDerivAt_id' _).const_add 1) (by positivity)
  rw [hder.deriv]
  field_simp
  ring

end UniformSuperflowInACleanSuperconductor
